import Mathlib

/-!
# Non-crossing approximation at zero temperature: identities for the inverse resolvents below threshold

An impurity with n states f and m states b (infinite repulsion) couples to flat bands of half-width D; γ is the density of states times the squared hybridisation. In the zero-temperature non-crossing approximation, the resolvents G_b, G_f at energy ω below the threshold E₀ give positive quantities u = −1/(γG_b) and v = −1/(γG_f). With x = (E₀−ω)/γ, the wide-band premises are du/dx = 1+n/v and dv/dx = 1+m/u. The combination η = v−u+n·ln(v)−m·ln(u) is the renormalised f level divided by γ.

With τ = exp(η/n) and y = (n+m)x/τ, the leading threshold powers of u and v are p = y^(n/(n+m)) and q = τ·y^(m/(n+m)); δ_b and δ_f denote the respective relative corrections.

In the last theorem D is finite, u = −1/G_b, v = −1/G_f, a = γ, k1 = 1+nγG_f(ω−D) and k2 = 1+mγG_b(ω−D).
-/

open Real

namespace NonCrossingApproximationAtZeroTemperature

/-- With du/dx = 1 + n/v and dv/dx = 1 + m/u, the chain-rule expressions for the x-derivatives of v + n ln v and of u + m ln u are equal. -/
theorem first_integral_terms_have_equal_rates (u v n m : ℝ) (hu : 0 < u) (hv : 0 < v) (hn : 0 < n) (hm : 0 < m) :
    deriv (fun v ↦ v + n * log v) v * (1 + m / u) = deriv (fun u ↦ u + m * log u) u * (1 + n / v) := by
  have hder1 : HasDerivAt (fun v ↦ v + n * log v) _ v :=
    (hasDerivAt_id' _).fun_add (((hasDerivAt_id' _).log (by positivity)).const_mul n)
  have hder2 : HasDerivAt (fun u ↦ u + m * log u) _ u :=
    (hasDerivAt_id' _).fun_add (((hasDerivAt_id' _).log (by positivity)).const_mul m)
  rw [hder1.deriv, hder2.deriv]
  ring

/-- With du/dx = 1 + n/v and dv/dx = 1 + m/u, the product-rule expression for d(uv)/dx equals n + m + u + v. -/
theorem rate_of_product_of_inverse_resolvents (u v n m : ℝ) (hu : 0 < u) (hv : 0 < v) (hn : 0 < n) (hm : 0 < m) :
    deriv (fun u ↦ u * v) u * (1 + n / v) + deriv (fun v ↦ u * v) v * (1 + m / u) = n + m + u + v := by
  have hder1 : HasDerivAt (fun u ↦ u * v) _ u :=
    (hasDerivAt_id' _).mul_const v
  have hder2 : HasDerivAt (fun v ↦ u * v) _ v :=
    (hasDerivAt_id' _).const_mul u
  rw [hder1.deriv, hder2.deriv]
  field_simp
  ring

/-- The v-derivative of −n/(n + v), divided by the v-derivative of v + n ln v (which is ∂η/∂v at fixed u), equals nv/(n + v)³. This is the integrand of the f occupation as an integral over u. -/
theorem occupation_integrand_as_quotient_of_derivatives (v n : ℝ) (hv : 0 < v) (hn : 0 < n) (hne : deriv (fun v ↦ v + n * log v) v ≠ 0) :
    deriv (fun v ↦ (-n) / (n + v)) v / deriv (fun v ↦ v + n * log v) v = n * v / (n + v) ^ 3 := by
  have hder1 : HasDerivAt (fun v ↦ (-n) / (n + v)) _ v :=
    (hasDerivAt_const _ (-n)).fun_div ((hasDerivAt_id' _).const_add n) (by positivity)
  have hder2 : HasDerivAt (fun v ↦ v + n * log v) _ v :=
    (hasDerivAt_id' _).fun_add (((hasDerivAt_id' _).log (by positivity)).const_mul n)
  rw [hder1.deriv, hder2.deriv]
  field_simp
  ring

/-- The occupation integrand nv/(n + v)³, multiplied by du/dv = (1 + n/v)/(1 + m/u), equals the weight n/(n + v)² times u/(m + u). -/
theorem occupation_integrand_change_of_variable (u v n m : ℝ) (hu : 0 < u) (hv : 0 < v) (hn : 0 < n) (hm : 0 < m) :
    n * v / (n + v) ^ 3 * (1 + n / v) / (1 + m / u) = n / (n + v) ^ 2 * u / (m + u) := by
  field_simp
  ring

/-- The first-order corrections δ_b = −p/(2n + m) + 2q/(n + 2m) and δ_f = 2p/(2n + m) − q/(n + 2m) satisfy δ_b + δ_f = p/(2n + m) + q/(n + 2m), the linearised relation for the product uv. -/
theorem sum_of_threshold_corrections (n m p q : ℝ) (hn : 0 < n) (hm : 0 < m) (hp : 0 < p) (hq : 0 < q) :
    (-p) / (2 * n + m) + 2 * q / (n + 2 * m) + (2 * p / (2 * n + m) - q / (n + 2 * m)) = p / (2 * n + m) + q / (n + 2 * m) := by
  ring

/-- The first-order corrections δ_b = −p/(2n + m) + 2q/(n + 2m) and δ_f = 2p/(2n + m) − q/(n + 2m) satisfy n·δ_f − m·δ_b = p − q, the linearised form of the relation that fixes η. -/
theorem threshold_corrections_satisfy_linearised_first_integral (n m p q : ℝ) (hn : 0 < n) (hm : 0 < m) (hp : 0 < p) (hq : 0 < q) :
    n * (2 * p / (2 * n + m) - q / (n + 2 * m)) - m * ((-p) / (2 * n + m) + 2 * q / (n + 2 * m)) = p - q := by
  field_simp
  ring

/-- For a finite band, with du/dω = −k1 − na/v, dv/dω = −k2 − ma/u and positive k1 and k2, the chain-rule expression for the ω-derivative of n ln v − m ln u equals m·k1/u − n·k2/v. The terms in 1/(uv) cancel. -/
theorem finite_band_rate_of_log_combination (u v n m a k1 k2 : ℝ) (hu : 0 < u) (hv : 0 < v) (hn : 0 < n) (hm : 0 < m) (ha : 0 < a)
    (hk1 : 0 < k1) (hk2 : 0 < k2) :
    deriv (fun v ↦ n * log v) v * ((-k2) - m * a / u) - deriv (fun u ↦ m * log u) u * ((-k1) - n * a / v) = m * k1 / u - n * k2 / v := by
  have hder1 : HasDerivAt (fun v ↦ n * log v) _ v :=
    ((hasDerivAt_id' _).log (by positivity)).const_mul n
  have hder2 : HasDerivAt (fun u ↦ m * log u) _ u :=
    ((hasDerivAt_id' _).log (by positivity)).const_mul m
  rw [hder1.deriv, hder2.deriv]
  ring

end NonCrossingApproximationAtZeroTemperature
